import Mathlib

/-!
# Second- and third-order free energy of dipolar hard spheres and its Padé approximant

Classical, nonpolarizable hard spheres of diameter σ and number density ρ carry point dipoles μ (Gaussian units, β = 1/kT). The reduced variables are n = ρσ³, L = βμ²/σ³, packing fraction eta = πn/6, and yy = 4πnL/9.

The dipolar free energy per particle, in units of kT, has second- and third-order terms g2t = −nL²·J2/6 and g3t = n²L³·J3/54, with J2 = σ³∫g₂/r⁶ d³r and J3 = σ³∬g₃(1+3cosθ₁cosθ₂cosθ₃)/(r₁₂r₁₃r₂₃)³ d³r₂d³r₃. Here g₂, g₃ are the hard-sphere pair and triplet distribution functions, θᵢ the particle triangle's interior angles, and sg = nL·J3/(9·J2). At low density J2, J3 become I2 = 4π/3, I3 = 5π²/3, giving terms f2, f3 and the Padé approximant fP = f2/(1−f3/f2). These expressions are premises.

sj2 is the spherical Bessel function j₂(x), arising in the dipole tensor's Fourier transform; x is wavenumber times distance.
-/

open Real

namespace SecondAndThirdOrderFreeEnergy

/-- The dipolar strength yy = 4πnL/9 equals 8/3 times the product of the packing fraction eta and the coupling L. -/
theorem dipolar_strength_in_terms_of_packing_fraction (L n eta yy : ℝ) (hL : 0 < L) (hn : 0 < n) (eeta : eta = π * n / 6)
    (eyy : yy = 4 * π * n * L / 9) :
    yy = 8 * eta * L / 3 := by
  subst eyy eeta
  ring

/-- For x > 0, the derivative of j₁(x)/x with respect to x is −j₂(x)/x, where j₁(x) = sin x/x² − cos x/x and j₂(x) = (3/x³ − 1/x) sin x − 3 cos x/x². -/
theorem deriv_spherical_bessel_j1_div_x (x sj2 : ℝ) (hx : 0 < x) (esj2 : sj2 = (3 / x ^ 3 - 1 / x) * sin x - 3 * cos x / x ^ 2) :
    deriv (fun x ↦ (sin x / x ^ 2 - cos x / x) / x) x = (-sj2) / x := by
  subst esj2
  have hder : HasDerivAt (fun x ↦ (sin x / x ^ 2 - cos x / x) / x) _ x :=
    (((hasDerivAt_id' _).sin.fun_div ((hasDerivAt_id' _).fun_pow 2) (by positivity)).fun_sub ((hasDerivAt_id' _).cos.fun_div (hasDerivAt_id' _) (by positivity))).fun_div (hasDerivAt_id' _) (by positivity)
  rw [hder.deriv]
  field_simp
  ring

/-- With the dilute pair integral I2 = 4π/3, the second-order free-energy term is f2 = −2πnL²/9. -/
theorem dilute_second_order_term_in_reduced_density (L n I2 f2 : ℝ) (hL : 0 < L) (hn : 0 < n) (eI2 : I2 = 4 * π / 3)
    (ef2 : f2 = (-n) * L ^ 2 * I2 / 6) :
    f2 = (-2) * π * n * L ^ 2 / 9 := by
  subst ef2 eI2
  ring

/-- In terms of the dipolar strength and the packing fraction, the dilute second-order term is f2 = −3·yy²/(16·eta). -/
theorem dilute_second_order_term_in_dipolar_strength (L n eta I2 f2 yy : ℝ) (hL : 0 < L) (hn : 0 < n) (eeta : eta = π * n / 6)
    (eI2 : I2 = 4 * π / 3) (ef2 : f2 = (-n) * L ^ 2 * I2 / 6) (eyy : yy = 4 * π * n * L / 9) :
    f2 = (-3) * yy ^ 2 / (16 * eta) := by
  subst eyy ef2 eI2 eeta
  field_simp
  ring

/-- With the dilute triplet integral I3 = 5π²/3, the third-order free-energy term is f3 = 5π²n²L³/162. -/
theorem dilute_third_order_term_in_reduced_density (L n I3 f3 : ℝ) (hL : 0 < L) (hn : 0 < n) (eI3 : I3 = 5 * π ^ 2 / 3)
    (ef3 : f3 = n ^ 2 * L ^ 3 * I3 / 54) :
    f3 = 5 * π ^ 2 * n ^ 2 * L ^ 3 / 162 := by
  subst ef3 eI3
  ring

/-- In terms of the dipolar strength and the packing fraction, the dilute third-order term is f3 = 15·yy³/(256·eta). -/
theorem dilute_third_order_term_in_dipolar_strength (L n eta I3 f3 yy : ℝ) (hL : 0 < L) (hn : 0 < n) (eeta : eta = π * n / 6)
    (eI3 : I3 = 5 * π ^ 2 / 3) (ef3 : f3 = n ^ 2 * L ^ 3 * I3 / 54)
    (eyy : yy = 4 * π * n * L / 9) :
    f3 = 15 * yy ^ 3 / (256 * eta) := by
  subst eyy ef3 eI3 eeta
  field_simp
  ring

/-- For positive pair and triplet integrals J2 and J3, the Padé approximant g2t/(1 − g3t/g2t) equals −3L·J2²/(2·J3) times sg/(1 + sg). -/
theorem pade_approximant_in_pair_and_triplet_integrals (L n J2 J3 g2t g3t sg : ℝ) (hL : 0 < L) (hn : 0 < n) (hJ2 : 0 < J2) (hJ3 : 0 < J3)
    (hne : 1 - g3t / g2t ≠ 0) (hne1 : g2t ≠ 0) (eg2t : g2t = (-n) * L ^ 2 * J2 / 6)
    (eg3t : g3t = n ^ 2 * L ^ 3 * J3 / 54) (esg : sg = n * L * J3 / (9 * J2)) :
    g2t / (1 - g3t / g2t) = (-3) * L * J2 ^ 2 / (2 * J3) * sg / (1 + sg) := by
  subst esg eg3t eg2t
  grind

/-- With the dilute integrals, the Padé approximant fP equals −3·yy²/(16·eta) divided by 1 + 5·yy/16. -/
theorem dilute_pade_approximant_closed_form (L n eta I2 f2 I3 f3 fP yy : ℝ) (hL : 0 < L) (hn : 0 < n) (hne : 1 - f3 / f2 ≠ 0)
    (hne1 : f2 ≠ 0) (eeta : eta = π * n / 6) (eI2 : I2 = 4 * π / 3)
    (ef2 : f2 = (-n) * L ^ 2 * I2 / 6) (eI3 : I3 = 5 * π ^ 2 / 3)
    (ef3 : f3 = n ^ 2 * L ^ 3 * I3 / 54) (efP : fP = f2 / (1 - f3 / f2))
    (eyy : yy = 4 * π * n * L / 9) :
    fP = (-3) * yy ^ 2 / (16 * eta) / (1 + 5 * yy / 16) := by
  subst eyy efP ef3 eI3 ef2 eI2 eeta
  grind

end SecondAndThirdOrderFreeEnergy
